import Mathlib

/-!
# Derivatives of the shift from Koopmans' ionisation energy in a two-state model

In partitioned IP-EOM-MBPT(2) on a closed-shell Hartree–Fock reference, a hole in an orbital of energy ε couples to one combination of degenerate two-hole-one-particle (2h1p) states. The shift s = I + ε of the ionisation energy I from Koopmans' value is an eigenvalue of the matrix with rows (Aa, Vv) and (Vv, Dl). Here Aa is the second-order pair correlation energy lost with the electron, Vv is the coupling, and Dl is the zeroth-order gap from the hole state up to the 2h1p states. All three are positive, and Dl ≠ Aa.

With rg = √(1 + 4·Vv²/(Dl − Aa)²), the root with the larger one-hole weight is s = Aa − (Dl − Aa)/2·(rg − 1). By the Hellmann–Feynman theorem, this weight is Z = ∂s/∂Aa. The theorems take this expression for s as given and differentiate it.
-/

open Real

namespace DerivativesOfTheShiftFromKoopmans

/-- At fixed coupling Vv and gap Dl, the derivative of the shift s with respect to the pair correlation term Aa is (1 + 1/rg)/2. -/
theorem shift_derivative_wrt_pair_correlation (Aa Vv Dl rg : ℝ) (hAa : 0 < Aa) (hVv : 0 < Vv) (hDl : 0 < Dl) (hne : (Dl - Aa) ^ 2 ≠ 0)
    (hne1 : rg ≠ 0) (erg : rg = √(1 + 4 * Vv ^ 2 / (Dl - Aa) ^ 2)) :
    deriv (fun Aa ↦ Aa - (Dl - Aa) / 2 * (√(1 + 4 * Vv ^ 2 / (Dl - Aa) ^ 2) - 1)) Aa = (1 + 1 / rg) / 2 := by
  subst erg
  have hder : HasDerivAt (fun Aa ↦ Aa - (Dl - Aa) / 2 * (√(1 + 4 * Vv ^ 2 / (Dl - Aa) ^ 2) - 1)) _ Aa :=
    (hasDerivAt_id' _).fun_sub ((((hasDerivAt_id' _).const_sub Dl).div_const 2).fun_mul (((((hasDerivAt_const _ (4 * Vv ^ 2)).fun_div (((hasDerivAt_id' _).const_sub Dl).fun_pow 2) hne).const_add 1).sqrt (by positivity)).sub_const 1))
  rw [hder.deriv]
  grind

/-- At fixed pair correlation term Aa and coupling Vv, the derivative of the shift s with respect to the 2h1p gap Dl is 1 − (1 + 1/rg)/2, that is, one minus the one-hole weight Z. -/
theorem shift_derivative_wrt_2h1p_gap (Aa Vv Dl rg : ℝ) (hAa : 0 < Aa) (hVv : 0 < Vv) (hDl : 0 < Dl) (hne : (Dl - Aa) ^ 2 ≠ 0)
    (hne1 : rg ≠ 0) (erg : rg = √(1 + 4 * Vv ^ 2 / (Dl - Aa) ^ 2)) :
    deriv (fun Dl ↦ Aa - (Dl - Aa) / 2 * (√(1 + 4 * Vv ^ 2 / (Dl - Aa) ^ 2) - 1)) Dl = 1 - (1 + 1 / rg) / 2 := by
  subst erg
  have hder : HasDerivAt (fun Dl ↦ Aa - (Dl - Aa) / 2 * (√(1 + 4 * Vv ^ 2 / (Dl - Aa) ^ 2) - 1)) _ Dl :=
    ((((hasDerivAt_id' _).sub_const Aa).div_const 2).fun_mul (((((hasDerivAt_const _ (4 * Vv ^ 2)).fun_div (((hasDerivAt_id' _).sub_const Aa).fun_pow 2) hne).const_add 1).sqrt (by positivity)).sub_const 1)).const_sub Aa
  rw [hder.deriv]
  grind

end DerivativesOfTheShiftFromKoopmans
